import Mathlib

/-!
# Mode energies of the electron gas in the random-phase approximation

Consider the unpolarised electron gas of density n in Hartree atomic units, with interaction v = 4π/k² at wave number k; s is the free-gas structure factor S₀(k). In the random-phase approximation, density fluctuations are truncated to particle–hole pairs, treated as bosons of mean energy ω₀ = k²/(2s). The interaction shifts this frequency to Ω = (ω₀² + 4πn)^(1/2), and q = Ω/ω₀. In the ground state each wave vector contributes kinetic energy ω₀(q − 1)²/(4q) and interaction energy ω₀(q² − 1)/(4q) − nv/2.

For a Slater–Jastrow state whose pair pseudopotential has Fourier transform u(k), w = 2n·u(k). With μ = 1 + ws, its mean boson number per wave vector is (μ − 1)²/(4μ), and its structure factor is S = 1/(1/s + w). These expressions are taken as given; the theorems are algebraic identities between them.
-/

open Real

namespace ModeEnergiesOfTheElectronGas

/-- For a positive frequency ratio q, the kinetic and interaction energies of one wave vector in the ground state, in units of ω₀ and without the constant −nv/2, add up to (q − 1)/2, that is, (Ω − ω₀)/(2ω₀). -/
theorem ground_state_mode_energy_eq_half_frequency_shift (q : ℝ) (hq : 0 < q) :
    ((q - 1) ^ 2 + q ^ 2 - 1) / (4 * q) = (q - 1) / 2 := by
  field_simp
  ring

/-- For positive k, s and w, the boson kinetic energy ω₀(μ − 1)²/(4μ) of one wave vector in the Slater–Jastrow state equals ½n²k²u²S, where nu = w/2 and S = 1/(1/s + w). -/
theorem boson_kinetic_energy_eq_jastrow_kinetic_term (k s w : ℝ) (hk : 0 < k) (hs : 0 < s) (hw : 0 < w) :
    k ^ 2 / (2 * s) * (w * s) ^ 2 / (4 * (1 + w * s)) = k ^ 2 * (w / 2) ^ 2 / (2 * (1 / s + w)) := by
  field_simp
  ring

end ModeEnergiesOfTheElectronGas
